import Mathlib

/-!
# Pressure equalization of two chambers through a thin orifice

Two closed chambers of volumes V1 and V2 hold the same ideal gas at one constant temperature and are joined by a thin orifice. The flow is free-molecular and slow enough that the gas in each chamber stays at equilibrium. The orifice has the pressure-independent conductance cc, so the throughput from chamber 1 to chamber 2 is cc times the pressure of chamber 1 minus that of chamber 2.

The initial pressures are y1 in chamber 1 and y2 in chamber 2, and t is the time since the start. The pressure difference at time t is dp = (y1 − y2)·exp(−cc·(1/V1 + 1/V2)·t), and pf is the volume-weighted mean of the initial pressures. The pressures at time t are P1t = pf + V2/(V1 + V2)·dp in chamber 1 and P2t = pf − V1/(V1 + V2)·dp in chamber 2.
-/

open Real

namespace PressureEqualizationOfTwoChambersThrough

/-- For the given exponential pressure curves, V1 times the time derivative of the pressure in chamber 1 equals −cc times the pressure difference P1t − P2t. -/
theorem chamber_one_pressure_satisfies_flow_equation (y1 y2 V1 V2 cc t dp pf P1t P2t : ℝ) (hy1 : 0 < y1) (hy2 : 0 < y2) (hV1 : 0 < V1)
    (hV2 : 0 < V2) (hcc : 0 < cc) (ht : 0 < t)
    (edp : dp = (y1 - y2) * exp ((-cc) * (1 / V1 + 1 / V2) * t))
    (epf : pf = (V1 * y1 + V2 * y2) / (V1 + V2)) (eP1t : P1t = pf + V2 / (V1 + V2) * dp)
    (eP2t : P2t = pf - V1 / (V1 + V2) * dp) :
    V1 * deriv (fun t ↦ (V1 * y1 + V2 * y2) / (V1 + V2) + V2 / (V1 + V2) * ((y1 - y2) * exp ((-cc) * (1 / V1 + 1 / V2) * t))) t = (-cc) * (P1t - P2t) := by
  subst eP2t eP1t epf edp
  have hder : HasDerivAt (fun t ↦ (V1 * y1 + V2 * y2) / (V1 + V2) + V2 / (V1 + V2) * ((y1 - y2) * exp ((-cc) * (1 / V1 + 1 / V2) * t))) _ t :=
    ((((hasDerivAt_id' _).const_mul ((-cc) * (1 / V1 + 1 / V2))).exp.const_mul (y1 - y2)).const_mul (V2 / (V1 + V2))).const_add ((V1 * y1 + V2 * y2) / (V1 + V2))
  rw [hder.deriv]
  field_simp
  ring

/-- For the same pressure curves, V2 times the time derivative of the pressure in chamber 2 equals +cc times the pressure difference P1t − P2t. -/
theorem chamber_two_pressure_satisfies_flow_equation (y1 y2 V1 V2 cc t dp pf P1t P2t : ℝ) (hy1 : 0 < y1) (hy2 : 0 < y2) (hV1 : 0 < V1)
    (hV2 : 0 < V2) (hcc : 0 < cc) (ht : 0 < t)
    (edp : dp = (y1 - y2) * exp ((-cc) * (1 / V1 + 1 / V2) * t))
    (epf : pf = (V1 * y1 + V2 * y2) / (V1 + V2)) (eP1t : P1t = pf + V2 / (V1 + V2) * dp)
    (eP2t : P2t = pf - V1 / (V1 + V2) * dp) :
    V2 * deriv (fun t ↦ (V1 * y1 + V2 * y2) / (V1 + V2) - V1 / (V1 + V2) * ((y1 - y2) * exp ((-cc) * (1 / V1 + 1 / V2) * t))) t = cc * (P1t - P2t) := by
  subst eP2t eP1t epf edp
  have hder : HasDerivAt (fun t ↦ (V1 * y1 + V2 * y2) / (V1 + V2) - V1 / (V1 + V2) * ((y1 - y2) * exp ((-cc) * (1 / V1 + 1 / V2) * t))) _ t :=
    ((((hasDerivAt_id' _).const_mul ((-cc) * (1 / V1 + 1 / V2))).exp.const_mul (y1 - y2)).const_mul (V1 / (V1 + V2))).const_sub ((V1 * y1 + V2 * y2) / (V1 + V2))
  rw [hder.deriv]
  field_simp
  ring

end PressureEqualizationOfTwoChambersThrough
